import Mathlib

/-!
# Heat per operation in subthreshold logic

A logic block of identical stages runs at the supply voltage V with its transistors below threshold. Nodes swing fully between 0 and V, every stage leaks during the whole operation, and operations follow each other without pause. The mean heat per operation is C V² [A + B exp(−V/u)], where C is the total switched capacitance and u = n k_B T/q, with the subthreshold slope factor n, the temperature T and the elementary charge q.

In the theorems, x = V/u is the scaled supply voltage, and heat is measured in units of C u². A is the mean number of charging events per stage and operation. B is the number of stage delays per operation times κ, where one stage delay is κ c V/I_on, with the capacitance c per stage and the on-current I_on. z is the value of x at which the heat is stationary.
-/

open Real

namespace HeatPerOperationInSubthresholdLogic

/-- The derivative of the scaled heat per operation x² (A + B e⁻ˣ) with respect to the scaled supply voltage x is x [2A − B (x − 2) e⁻ˣ]. -/
theorem deriv_scaled_heat_per_operation (x A B : ℝ) (hx : 0 < x) (hA : 0 < A) (hB : 0 < B) :
    deriv (fun x ↦ x ^ 2 * (A + B * exp (-x))) x = x * (2 * A - B * (x - 2) * exp (-x)) := by
  have hder : HasDerivAt (fun x ↦ x ^ 2 * (A + B * exp (-x))) _ x :=
    ((hasDerivAt_id' _).fun_pow 2).fun_mul (((hasDerivAt_id' _).fun_neg.exp.const_mul B).const_add A)
  rw [hder.deriv]
  ring

/-- When B has the value 2A eˣ/(x − 2), for which the heat is stationary at x, the scaled heat per operation equals A x³/(x − 2). -/
theorem scaled_heat_at_stationary_voltage (x A : ℝ) (hx : 0 < x) (hA : 0 < A) (hne : x - 2 ≠ 0) :
    x ^ 2 * (A + 2 * A * exp x / (x - 2) * exp (-x)) = A * x ^ 3 / (x - 2) := by
  simp only [Real.exp_add, Real.exp_sub, Real.exp_neg]
  field_simp
  ring

/-- The ratio B/A for which the heat is stationary at z is 2eᶻ/(z − 2). The derivative of its logarithm with respect to z is (z − 3)/(z − 2). -/
theorem deriv_log_ratio_at_stationary_voltage (z : ℝ) (hz : 0 < z) (hne : z - 2 ≠ 0) :
    deriv (fun z ↦ log (2 * exp z / (z - 2))) z = (z - 3) / (z - 2) := by
  have hder : HasDerivAt (fun z ↦ log (2 * exp z / (z - 2))) _ z :=
    (((hasDerivAt_id' _).exp.const_mul 2).fun_div ((hasDerivAt_id' _).sub_const 2) hne).log (by positivity)
  rw [hder.deriv]
  field_simp
  ring

end HeatPerOperationInSubthresholdLogic
